import Mathlib

/-!
# Silicon removal by alternating Cl₂ and Ar⁺ doses

A silicon surface receives a dose of Cl₂ and then a dose of Ar⁺ in each cycle. It has Ns chlorine sites per area. At filled fraction θ, a Cl₂ molecule fills on average sg·(1 − θ) sites, and an ion removes on average Y·θ silicon atoms. Each removed atom takes ν chlorine atoms with it and leaves ν vacant sites. Cl₂ alone removes no silicon, Ns stays constant, and chlorine is neither lost nor gained between doses.

Within a Cl₂ dose, th is the filled fraction at the start and f the number of Cl₂ molecules delivered so far per area. For whole doses, x is sg/Ns times the Cl₂ fluence per cycle, and y is ν·Y/Ns times the ion fluence per cycle. In the steady state, the filled fraction repeats from cycle to cycle.
-/

open Real

namespace SiliconRemovalByAlternatingClAnd

/-- During the Cl₂ dose, the coverage θ(f) = 1 − (1 − th)·exp(−sg·f/Ns) satisfies the rate equation dθ/df = sg·(1 − θ)/Ns. -/
theorem chlorine_coverage_satisfies_rate_equation (Ns sg f th : ℝ) (hNs : 0 < Ns) (hsg : 0 < sg) (hf : 0 < f) (hth : 0 < th) :
    deriv (fun f ↦ 1 - (1 - th) * exp ((-sg) * f / Ns)) f = sg * (1 - (1 - (1 - th) * exp ((-sg) * f / Ns))) / Ns := by
  have hder : HasDerivAt (fun f ↦ 1 - (1 - th) * exp ((-sg) * f / Ns)) _ f :=
    ((((hasDerivAt_id' _).const_mul (-sg)).div_const Ns).exp.const_mul (1 - th)).const_sub 1
  rw [hder.deriv]
  ring

/-- The steady-state expression for the silicon removed per area and cycle, in units of Ns/ν, equals the reciprocal of 1 plus one term for each dose. These terms are 1/(exp(x) − 1) for Cl₂ and 1/(exp(y) − 1) for Ar⁺. -/
theorem steady_state_removal_eq_inv_one_add_dose_terms (x y : ℝ) (hx : 0 < x) (hy : 0 < y) (hne : 1 - exp ((-x) - y) ≠ 0)
    (hne1 : 1 + 1 / (exp x - 1) + 1 / (exp y - 1) ≠ 0) (hne2 : exp x - 1 ≠ 0)
    (hne3 : exp y - 1 ≠ 0) :
    (1 - exp (-x)) * (1 - exp (-y)) / (1 - exp ((-x) - y)) = 1 / (1 + 1 / (exp x - 1) + 1 / (exp y - 1)) := by
  simp only [Real.exp_add, Real.exp_sub, Real.exp_neg]
  field_simp
  ring

end SiliconRemovalByAlternatingClAnd
